import Mathlib

/-!
# Empirical temperature from thermal equilibrium in model fluids

Fluids A, B and C have pressures PA, PB, PC and volumes VA, VB, VC. Two fluids are in thermal equilibrium when a function of their pressures and volumes vanishes. In the main model these functions are FAC = PA(VA − v0) − r·PC·VC, FBC = PB·VB + k/VB − q·PC·VC and FAB = q·PA(VA − v0) − r(PB·VB + k/VB), with positive constants v0, r, q, k. C is the reference: tA and tB are its pressures in equilibrium with A and B at the fixed volume Vs, and tauA is its volume in equilibrium with A at the fixed pressure Ps. These serve as empirical temperatures. A contrasting relation between A and B, PA·VA − PB·VB + k0·VA·VB = 0 with k0 > 0, admits no such temperatures.
-/

open Real

namespace EmpiricalTemperatureFromThermalEquilibriumIn

/-- For the left side of the contrasting relation, the derivative with respect to VA divided by the derivative with respect to PA is (PA + k0·VB)/VA. -/
theorem slope_ratio_of_contrasting_relation (PA VA PB VB k0 : ℝ) (hPA : 0 < PA) (hVA : 0 < VA) (hPB : 0 < PB) (hVB : 0 < VB)
    (hk0 : 0 < k0) (hne : deriv (fun PA ↦ PA * VA - PB * VB + k0 * VA * VB) PA ≠ 0) :
    deriv (fun VA ↦ PA * VA - PB * VB + k0 * VA * VB) VA / deriv (fun PA ↦ PA * VA - PB * VB + k0 * VA * VB) PA = (PA + k0 * VB) / VA := by
  have hder1 : HasDerivAt (fun VA ↦ PA * VA - PB * VB + k0 * VA * VB) _ VA :=
    (((hasDerivAt_id' _).const_mul PA).sub_const (PB * VB)).fun_add (((hasDerivAt_id' _).const_mul k0).mul_const VB)
  have hder2 : HasDerivAt (fun PA ↦ PA * VA - PB * VB + k0 * VA * VB) _ PA :=
    (((hasDerivAt_id' _).mul_const VA).sub_const (PB * VB)).add_const (k0 * VA * VB)
  rw [hder1.deriv, hder2.deriv]
  ring

/-- The contrasting relation is satisfied when the pressure of B is PA·VA/VB + k0·VA. -/
theorem partner_pressure_satisfies_contrasting_relation (PA VA VB k0 : ℝ) (hPA : 0 < PA) (hVA : 0 < VA) (hVB : 0 < VB) (hk0 : 0 < k0) :
    PA * VA - (PA * VA / VB + k0 * VA) * VB + k0 * VA * VB = 0 := by
  field_simp
  ring

end EmpiricalTemperatureFromThermalEquilibriumIn
